import Mathlib

/-!
# Steady growth per cycle with two incomplete half-reactions

A substrate passes alternately through pulses of diethylzinc and water. Each of a fixed number of sites is either a hydroxyl site or a ligand site. Sites react independently and irreversibly, and nothing reacts between pulses. With identical sites, the metal pulse converts a fraction mb of the hydroxyl sites into ligand sites, and the water pulse converts a fraction wb of the ligand sites back. The symbol gsym = mb·wb/(mb + wb − mb·wb) is the steady growth for identical sites, in zinc atoms per site and cycle. Then gsym/mb is the hydroxyl fraction before the metal pulse, and gsym/wb is the ligand fraction before the water pulse.

For unequal sites, mb is the mean conversion probability of freshly formed hydroxyl sites, and dd is one class's deviation from it, so that class has probability mb + dd. The theorems take mb, wb and dd positive.
-/

open Real

namespace SteadyGrowthPerCycleWithTwo

/-- For identical sites, the growth gsym satisfies the site balance: the hydroxyl fraction gsym/mb before the metal pulse and the ligand fraction gsym/wb before the water pulse add up to 1 + gsym. -/
theorem steady_growth_satisfies_site_balance (mb wb gsym : ℝ) (hmb : 0 < mb) (hwb : 0 < wb) (hne : mb + wb - mb * wb ≠ 0)
    (egsym : gsym = mb * wb / (mb + wb - mb * wb)) :
    gsym / mb + gsym / wb = 1 + gsym := by
  subst egsym
  field_simp
  ring

/-- The growth gsym = mb·wb/(mb + wb − mb·wb) equals the reciprocal of 1/mb + 1/wb − 1, provided the denominators are nonzero. -/
theorem steady_growth_reciprocal_form (mb wb gsym : ℝ) (hmb : 0 < mb) (hwb : 0 < wb) (hne : mb + wb - mb * wb ≠ 0)
    (hne1 : 1 / mb + 1 / wb - 1 ≠ 0) (egsym : gsym = mb * wb / (mb + wb - mb * wb)) :
    1 / (1 / mb + 1 / wb - 1) = gsym := by
  subst egsym
  grind

/-- For identical sites, a full cycle that starts at the hydroxyl fraction gsym/mb returns to it. The hydroxyl sites that survive the metal pulse and those formed in the water pulse add up to gsym/mb. -/
theorem hydroxyl_fraction_unchanged_by_full_cycle (mb wb gsym : ℝ) (hmb : 0 < mb) (hwb : 0 < wb) (hne : mb + wb - mb * wb ≠ 0)
    (egsym : gsym = mb * wb / (mb + wb - mb * wb)) :
    (1 - mb) * (gsym / mb) + wb * (1 - (1 - mb) * (gsym / mb)) = gsym / mb := by
  subst egsym
  field_simp
  ring

/-- For a hydroxyl class whose conversion probability exceeds the mean mb by dd > 0, the reciprocal 1/(mb + dd) is exactly the sum of 1/mb, the linear term −dd/mb² and the remainder dd²/(mb²·(mb + dd)). -/
theorem reciprocal_conversion_probability_expansion_above_mean (mb dd : ℝ) (hmb : 0 < mb) (hdd : 0 < dd) :
    1 / mb - dd / mb ^ 2 + dd ^ 2 / (mb ^ 2 * (mb + dd)) = 1 / (mb + dd) := by
  field_simp
  ring

end SteadyGrowthPerCycleWithTwo
